import Mathlib

/-!
# Radiative rate and fluorescence yield of a K hole

A hole in the 1s shell of an atom is filled from the n = 2 shell, with emission of a photon or of an Auger electron. The model takes nonrelativistic hydrogenic orbitals of the bare nuclear charge number Z, a fixed nucleus, the same orbitals before and after the decay, and electric dipole emission. In the emission rate, al is the fine-structure constant, ms the electron mass, cc the speed of light and hb the reduced Planck constant.

For the yield, the n = 2 shell is full. The radiative rate is then proportional to Z⁴, and the Auger rate is independent of Z. The probability of photon emission, the fluorescence yield, is Z⁴/(Z⁴ + b), where b is the Auger rate divided by the coefficient of Z⁴ in the radiative rate. Z is treated as continuous in the derivative.
-/

open Real

namespace RadiativeRateAndFluorescenceYieldOf

/-- With the hydrogenic transition frequency and squared dipole matrix element inserted, the dipole formula for the emission rate of one 2p electron into an empty 1s shell gives (2/3)⁸ al⁵ Z⁴ ms cc²/hb. -/
theorem dipole_emission_rate_2p_to_1s (Z al ms cc hb : ℝ) (hZ : 0 < Z) (hal : 0 < al) (hms : 0 < ms) (hcc : 0 < cc)
    (hhb : 0 < hb) :
    4 * al / (3 * cc ^ 2) * (3 * Z ^ 2 * al ^ 2 * ms * cc ^ 2 / (8 * hb)) ^ 3 * 2 ^ 5 * (2 / 3) ^ 10 * (hb / (al * ms * cc * Z)) ^ 2 = (2 / 3) ^ 8 * al ^ 5 * Z ^ 4 * ms * cc ^ 2 / hb := by
  field_simp
  ring

/-- Z times the derivative of the fluorescence yield with respect to Z equals four times the yield times one minus the yield. -/
theorem fluorescence_yield_log_slope (b Z : ℝ) (hb : 0 < b) (hZ : 0 < Z) :
    Z * deriv (fun Z ↦ Z ^ 4 / (Z ^ 4 + b)) Z = 4 * (Z ^ 4 / (Z ^ 4 + b)) * (1 - Z ^ 4 / (Z ^ 4 + b)) := by
  have hder : HasDerivAt (fun Z ↦ Z ^ 4 / (Z ^ 4 + b)) _ Z :=
    ((hasDerivAt_id' _).fun_pow 4).fun_div (((hasDerivAt_id' _).fun_pow 4).add_const b) (by positivity)
  rw [hder.deriv]
  field_simp
  ring

end RadiativeRateAndFluorescenceYieldOf
